import Mathlib

/-!
# Silicon doping of AlGaAs: gas transport and surface decomposition in series

Silane or disilane dopes growing AlGaAs with silicon. In steady state, the dilute dopant diffuses across a stagnant gas film of thickness dl, from a reservoir with number density cb to the surface z = 0. There it decomposes irreversibly with first-order rate constant ks (a velocity). Ds is its diffusion coefficient (the surface value if this varies with height z), hs = Ds/dl its mass-transfer coefficient, das = ks/hs the Damköhler number, and Jvar its flux towards the surface for varying diffusivity. With transport-limited metal precursors of combined mass-transfer coefficient h3s, dilute doping at fixed partial pressures is proportional to 1/[(1/hs + 1/ks)·h3s].

In a hopping model, the film spans Ms steps of length aa. A molecule hops to each neighbouring layer at rate g0 and decomposes in the surface layer at rate ws, so ks = ws·aa and hs = g0·aa/Ms.
-/

open Real

namespace SiliconDopingOfAlgaasGasTransport

/-- For the density profile c(z) = cb·(Ds + ks·z)/(Ds + ks·dl), the diffusive flux Ds·dc/dz at the surface equals the decomposition flux ks·c(0). -/
theorem linear_profile_satisfies_surface_condition (dl Ds ks cb : ℝ) (hdl : 0 < dl) (hDs : 0 < Ds) (hks : 0 < ks) (hcb : 0 < cb) :
    Ds * deriv (fun z ↦ cb * (Ds + ks * z) / (Ds + ks * dl)) 0 = ks * (cb * (Ds + ks * 0) / (Ds + ks * dl)) := by
  have hder : HasDerivAt (fun z ↦ cb * (Ds + ks * z) / (Ds + ks * dl)) _ 0 :=
    ((((hasDerivAt_id' _).const_mul ks).const_add Ds).const_mul cb).div_const (Ds + ks * dl)
  rw [hder.deriv]
  ring

/-- At the outer edge of the film, z = dl, the linear density profile takes the reservoir value cb. -/
theorem linear_profile_matches_reservoir_density (dl Ds ks cb : ℝ) (hdl : 0 < dl) (hDs : 0 < Ds) (hks : 0 < ks) (hcb : 0 < cb) :
    cb * (Ds + ks * dl) / (Ds + ks * dl) = cb := by
  field_simp

/-- With the decomposition probability per surface visit s = ws/(ws + g0) and the return probability r = 1 − 1/Ms, the expression s/[1 − (1 − s)·r] for the probability of eventual decomposition after a first arrival equals ws/(ws + g0/Ms). -/
theorem decomposition_probability_in_terms_of_rates (ws g0 Ms : ℝ) (hws : 0 < ws) (hg0 : 0 < g0) (hMs : 0 < Ms)
    (hne : 1 - (1 - ws / (ws + g0)) * (1 - 1 / Ms) ≠ 0) :
    ws / (ws + g0) / (1 - (1 - ws / (ws + g0)) * (1 - 1 / Ms)) = ws / (ws + g0 / Ms) := by
  grind

/-- The decomposition probability ws/(ws + g0/Ms) equals ks/(ks + hs), with ks written as ws·aa and hs as g0·aa/Ms. -/
theorem decomposition_probability_in_terms_of_velocities (ws g0 aa Ms : ℝ) (hws : 0 < ws) (hg0 : 0 < g0) (haa : 0 < aa) (hMs : 0 < Ms) :
    ws / (ws + g0 / Ms) = ws * aa / (ws * aa + g0 * aa / Ms) := by
  field_simp

/-- The mass-transfer coefficient hs times the decomposition probability ks/(ks + hs) equals the reciprocal of the sum of the transport resistance 1/hs and the decomposition resistance 1/ks. -/
theorem transfer_coefficient_times_probability_eq_inverse_series_resistance (ks hs : ℝ) (hks : 0 < ks) (hhs : 0 < hs) :
    hs * ks / (ks + hs) = 1 / (1 / hs + 1 / ks) := by
  field_simp

/-- The ratio of the slow-source coefficient ks to the full coefficient 1/(1/hs + 1/ks) is 1 + ks/hs, one plus the Damköhler number. -/
theorem slow_source_limit_to_full_expression_ratio (ks hs : ℝ) (hks : 0 < ks) (hhs : 0 < hs) :
    ks * (1 / hs + 1 / ks) = 1 + ks / hs := by
  field_simp
  ring

/-- The ratio of the fast-source coefficient hs to the full coefficient 1/(1/hs + 1/ks) is 1 + hs/ks, one plus the reciprocal of the Damköhler number. -/
theorem fast_source_limit_to_full_expression_ratio (ks hs : ℝ) (hks : 0 < ks) (hhs : 0 < hs) :
    hs * (1 / hs + 1 / ks) = 1 + hs / ks := by
  field_simp

/-- For the decomposition probability P = das/(1 + das), the logarithmic slope das·d(ln P)/d(das) equals 1/(1 + das). -/
theorem logarithmic_slope_of_decomposition_probability (das : ℝ) (hdas : 0 < das) :
    das * deriv (fun das ↦ log (das / (1 + das))) das = 1 / (1 + das) := by
  have hder : HasDerivAt (fun das ↦ log (das / (1 + das))) _ das :=
    ((hasDerivAt_id' _).fun_div ((hasDerivAt_id' _).const_add 1) (by positivity)).log (by positivity)
  rw [hder.deriv]
  field_simp
  ring

/-- Halving both hs and h3s, as doubling the film thickness does, multiplies the doping factor 1/[(1/hs + 1/ks)·h3s] by 2·(1 + ks/hs)/(1 + 2·ks/hs). -/
theorem doping_ratio_on_doubling_film_thickness (ks hs h3s : ℝ) (hks : 0 < ks) (hhs : 0 < hs) (hh3s : 0 < h3s) :
    (1 / hs + 1 / ks) * h3s / ((2 / hs + 1 / ks) * h3s / 2) = 2 * (1 + ks / hs) / (1 + 2 * ks / hs) := by
  field_simp
  ring

/-- For the height-dependent diffusion coefficient Ds·(1 + z/dl) and Jvar = cb/(dl·ln 2/Ds + 1/ks), the density profile c(z) = Jvar/ks + Jvar·dl·ln(1 + z/dl)/Ds carries the diffusive flux Jvar at every height z > 0. -/
theorem logarithmic_profile_carries_constant_flux (z dl Ds ks cb Jvar : ℝ) (hz : 0 < z) (hdl : 0 < dl) (hDs : 0 < Ds) (hks : 0 < ks)
    (hcb : 0 < cb) (hne : dl * log 2 / Ds + 1 / ks ≠ 0)
    (eJvar : Jvar = cb / (dl * log 2 / Ds + 1 / ks)) :
    Ds * (1 + z / dl) * deriv (fun z ↦ cb / (dl * log 2 / Ds + 1 / ks) / ks + cb / (dl * log 2 / Ds + 1 / ks) * dl * log (1 + z / dl) / Ds) z = Jvar := by
  subst eJvar
  have hder : HasDerivAt (fun z ↦ cb / (dl * log 2 / Ds + 1 / ks) / ks + cb / (dl * log 2 / Ds + 1 / ks) * dl * log (1 + z / dl) / Ds) _ z :=
    ((((((hasDerivAt_id' _).div_const dl).const_add 1).log (by positivity)).const_mul (cb / (dl * log 2 / Ds + 1 / ks) * dl)).div_const Ds).const_add (cb / (dl * log 2 / Ds + 1 / ks) / ks)
  rw [hder.deriv]
  field_simp

/-- The logarithmic density profile for the diffusion coefficient Ds·(1 + z/dl) takes the reservoir value cb at the outer edge of the film, z = dl. -/
theorem logarithmic_profile_matches_reservoir_density (dl Ds ks cb : ℝ) (hdl : 0 < dl) (hDs : 0 < Ds) (hks : 0 < ks) (hcb : 0 < cb)
    (hne : dl * log 2 / Ds + 1 / ks ≠ 0) :
    cb / (dl * log 2 / Ds + 1 / ks) / ks + cb / (dl * log 2 / Ds + 1 / ks) * dl * log (1 + dl / dl) / Ds = cb := by
  field_simp
  ring

end SiliconDopingOfAlgaasGasTransport
